import Mathlib

/-!
# Gallium deposition through trimethylgallium and monomethylgallium in a stirred reactor

A GaAs film grows in a stirred reactor of gas volume v and deposition area s. Trimethylgallium, the only gallium compound fed, deposits directly or converts irreversibly in the gas to monomethylgallium, which also deposits. All steps are first order, and each deposited molecule supplies one gallium atom. The exhaust, with volumetric flow q, has the composition of the reactor gas. The rate constants are ka and ki (velocities) for deposition of trimethylgallium and monomethylgallium, and kgas for the conversion; g stands for kgas·v. In steady operation, rho is the ratio of film growth through monomethylgallium to growth by direct deposition. When a single charge of trimethylgallium at time zero is the only gallium source, NI is the amount of monomethylgallium at time t per initial amount of trimethylgallium; a and b are the total loss rate constants of trimethylgallium and monomethylgallium.
-/

open Real

namespace GalliumDepositionThroughTrimethylgalliumAndMonomethylgallium

/-- The relative shortfall of the growth ratio rho from kgas·v/(ka·s), its limit for complete deposition of monomethylgallium, equals q/(q + ki·s), the fraction of monomethylgallium lost to the exhaust. -/
theorem growth_ratio_shortfall_eq_exhausted_fraction (q s v ka ki kgas rho : ℝ) (hq : 0 < q) (hs : 0 < s) (hv : 0 < v) (hka : 0 < ka)
    (hki : 0 < ki) (hkgas : 0 < kgas) (erho : rho = kgas * v * ki / (ka * (q + ki * s))) :
    1 - rho / (kgas * v / (ka * s)) = q / (q + ki * s) := by
  subst erho
  field_simp
  ring

/-- The derivative of the deposited fraction of the gallium feed with respect to g, at fixed q, s, ka and ki, is q·s·(ki − ka)/((q + ki·s)·(q + ka·s + g)²). -/
theorem deriv_deposited_fraction_wrt_g (q s ka ki g : ℝ) (hq : 0 < q) (hs : 0 < s) (hka : 0 < ka) (hki : 0 < ki) (hg : 0 < g) :
    deriv (fun g ↦ (ka * s + g * ki * s / (q + ki * s)) / (q + ka * s + g)) g = q * s * (ki - ka) / ((q + ki * s) * (q + ka * s + g) ^ 2) := by
  have hder : HasDerivAt (fun g ↦ (ka * s + g * ki * s / (q + ki * s)) / (q + ka * s + g)) _ g :=
    (((((hasDerivAt_id' _).mul_const ki).mul_const s).div_const (q + ki * s)).const_add (ka * s)).fun_div ((hasDerivAt_id' _).const_add (q + ka * s)) (by positivity)
  rw [hder.deriv]
  field_simp
  ring

/-- For a ≠ b, the biexponential expression for NI satisfies the rate equation of monomethylgallium: its time derivative is the formation rate kgas·exp(−a·t) minus the loss rate b·NI. -/
theorem monomethylgallium_amount_satisfies_rate_equation (kgas t a b NI : ℝ) (hkgas : 0 < kgas) (ht : 0 < t) (ha : 0 < a) (hb : 0 < b)
    (hne : b - a ≠ 0) (eNI : NI = kgas * (exp ((-a) * t) - exp ((-b) * t)) / (b - a)) :
    deriv (fun t ↦ kgas * (exp ((-a) * t) - exp ((-b) * t)) / (b - a)) t = kgas * exp ((-a) * t) - b * NI := by
  subst eNI
  have hder : HasDerivAt (fun t ↦ kgas * (exp ((-a) * t) - exp ((-b) * t)) / (b - a)) _ t :=
    ((((hasDerivAt_id' _).const_mul (-a)).exp.fun_sub ((hasDerivAt_id' _).const_mul (-b)).exp).const_mul kgas).div_const (b - a)
  rw [hder.deriv]
  field_simp
  ring

end GalliumDepositionThroughTrimethylgalliumAndMonomethylgallium
